import Mathlib

/-!
# Output voltage of a charge pump with finite resistance during the stop delay

A clock-gated charge pump feeds a capacitance k, from which a load draws the constant current d·p. Let u be the output voltage minus its target. The running pump delivers p − u/r, where p is its current at u = 0, r is its resistance, and d is the ratio of the load current to p. A comparator with hysteresis width w commands "stop" at u = w/2, but the pump keeps running for a delay. The variable s is the time since this threshold was crossed. During the delay, the premise is the current balance k·du/ds = p − u/r − d·p. The theorems concern the relaxation curve ur = uinf + (w/2 − uinf)·exp(−s/(r·k)), with asymptotic voltage uinf = r·p·(1 − d) and time constant r·k. The parameters p, k, w, r and d are positive.
-/

open Real

namespace OutputVoltageOfAChargePump

/-- At every time s > 0, the capacitance k times the time derivative of the relaxation curve equals the pump current p − ur/r minus the load current d·p. -/
theorem relaxation_curve_satisfies_current_balance (p k w s r d uinf ur : ℝ) (hp : 0 < p) (hk : 0 < k) (hw : 0 < w) (hs : 0 < s)
    (hr : 0 < r) (hd : 0 < d) (euinf : uinf = r * p * (1 - d))
    (eur : ur = uinf + (w / 2 - uinf) * exp ((-s) / (r * k))) :
    k * deriv (fun s ↦ r * p * (1 - d) + (w / 2 - r * p * (1 - d)) * exp ((-s) / (r * k))) s = p - ur / r - d * p := by
  subst eur euinf
  have hder : HasDerivAt (fun s ↦ r * p * (1 - d) + (w / 2 - r * p * (1 - d)) * exp ((-s) / (r * k))) _ s :=
    (((hasDerivAt_id' _).fun_neg.div_const (r * k)).exp.const_mul (w / 2 - r * p * (1 - d))).const_add (r * p * (1 - d))
  rw [hder.deriv]
  field_simp
  ring

/-- At time s = 0, the relaxation curve equals the stop threshold w/2. -/
theorem relaxation_curve_starts_at_stop_threshold (p k w r d : ℝ) (hp : 0 < p) (hk : 0 < k) (hw : 0 < w) (hr : 0 < r) (hd : 0 < d) :
    r * p * (1 - d) + (w / 2 - r * p * (1 - d)) * exp ((-0) / (r * k)) = w / 2 := by
  norm_num

end OutputVoltageOfAChargePump
